import Mathlib

/-!
# Dynamic annealing in ion implantation: the dose transform and the flux–temperature slope

Ions arrive with steady flux J, each damaging an area A, so a point is hit at rate hh = JA. A hit makes a crystalline point metastable and a metastable point stable. Metastable points anneal at rate r = ν exp(−E/kT), with attempt frequency ν, activation energy E, Boltzmann's constant k and temperature T. Waiting times are exponential and independent, and x = r/hh.

Gs is the Laplace transform, with variable sv, of the distribution of the reduced dose (A times dose) at which a point turns stable. With Qs = (1 + sv)(1 + sv + x), a cycle ending in annealing contributes x/Qs and the final cycle 1/Qs; summing over histories gives 1/(Qs − x).

At fixed x, the constant ln(ν/x) is written 5 + vv, with rates in a fixed unit, so kT/E = 1/(5 + vv − log hh), log being the natural logarithm.
-/

open Real

namespace DynamicAnnealingInIonImplantationThe

/-- For positive sv and x, with Qs = (1 + sv)(1 + sv + x) different from x, the expression 1/(Qs − x) equals Gs = 1/(sv² + (2 + x)·sv + 1). -/
theorem summed_cycle_transform_eq_inverse_quadratic (sv x Gs Qs : ℝ) (hsv : 0 < sv) (hx : 0 < x) (hne : Qs - x ≠ 0)
    (eGs : Gs = 1 / (sv ^ 2 + (2 + x) * sv + 1)) (eQs : Qs = (1 + sv) * (1 + sv + x)) :
    1 / (Qs - x) = Gs := by
  subst eQs eGs
  ring

/-- At fixed vv, hh times the derivative of the reduced temperature kT/E = 1/(5 + vv − log hh) with respect to the hit rate hh equals (kT/E)². This holds for positive hh and vv and a nonzero denominator. -/
theorem reduced_temperature_slope_in_log_hit_rate_eq_square (hh vv : ℝ) (hhh : 0 < hh) (hvv : 0 < vv) (hne : 5 + vv - log hh ≠ 0) :
    hh * deriv (fun hh ↦ 1 / (5 + vv - log hh)) hh = (1 / (5 + vv - log hh)) ^ 2 := by
  have hder : HasDerivAt (fun hh ↦ 1 / (5 + vv - log hh)) _ hh :=
    (hasDerivAt_const _ 1).fun_div (((hasDerivAt_id' _).log (by positivity)).const_sub (5 + vv)) hne
  rw [hder.deriv]
  field_simp
  ring

end DynamicAnnealingInIonImplantationThe
